import Mathlib

/-!
# Marcus activation entropy with unequal curvatures

In an electron transfer, the reactant and product free-energy curves are parabolas along one nuclear coordinate, and the barrier is the height of their crossing above the reactant minimum. A small curvature difference is treated to first order.

At temperature t, the reaction free energy between the minima is Gt = ga − gs·t, with reaction enthalpy ga and reaction entropy gs. The mean reorganisation energy is Lt = la + ls·t, where la is its value extrapolated to t = 0 and ls its temperature derivative; −ls is the reorganisation entropy. Both w and n denote the product curvature minus the reactant curvature, divided by their mean; w is independent of temperature. The ratio of reaction free energy to mean reorganisation energy is y.

For the surrounding liquid, ea + ca·t is the optical and eb + cb·t the static relative permittivity, with constant positive slopes ca and cb.
-/

open Real

namespace MarcusActivationEntropyWithUnequalCurvatures

/-- For equal curvatures, minus the temperature derivative of the barrier is a weighted sum of the reaction entropy gs and the reorganisation entropy −ls. The weights are (1 + x)/2 and (1 − x²)/4, with x = Gt/Lt. -/
theorem activation_entropy_of_equal_curvatures (ga gs la ls t Gt Lt : ℝ) (hga : 0 < ga) (hgs : 0 < gs) (hla : 0 < la) (hls : 0 < ls)
    (ht : 0 < t) (eGt : Gt = ga - gs * t) (eLt : Lt = la + ls * t) :
    -deriv (fun t ↦ (la + ls * t + (ga - gs * t)) ^ 2 / (4 * (la + ls * t))) t = (1 + Gt / Lt) * gs / 2 + (1 - (Gt / Lt) ^ 2) * (-ls) / 4 := by
  subst eLt eGt
  have hder : HasDerivAt (fun t ↦ (la + ls * t + (ga - gs * t)) ^ 2 / (4 * (la + ls * t))) _ t :=
    (((((hasDerivAt_id' _).const_mul ls).const_add la).fun_add (((hasDerivAt_id' _).const_mul gs).const_sub ga)).fun_pow 2).fun_div ((((hasDerivAt_id' _).const_mul ls).const_add la).const_mul 4) (by positivity)
  rw [hder.deriv]
  field_simp
  ring

/-- With the first-order curvature correction included, the forward barrier minus the reaction free energy equals the reverse barrier, all in units of the mean reorganisation energy. The reverse barrier follows from the forward one by changing the signs of n and y. -/
theorem forward_barrier_sub_reaction_free_energy_eq_reverse_barrier (n y : ℝ) (hn : 0 < n) (hy : 0 < y) :
    (1 + y) ^ 2 / 4 - n * y * (1 - y ^ 2) / 8 - y = (1 - y) ^ 2 / 4 - (-n) * (-y) * (1 - y ^ 2) / 8 := by
  ring

/-- Minus the temperature derivative of the first-order barrier correction is −w/8 times a weighted sum of the reaction entropy gs and the reorganisation entropy −ls. The weights are 1 − 3x² and 2x³, with x = Gt/Lt. -/
theorem activation_entropy_correction_of_curvature_difference (ga gs la ls t w Gt Lt : ℝ) (hga : 0 < ga) (hgs : 0 < gs) (hla : 0 < la) (hls : 0 < ls)
    (ht : 0 < t) (hw : 0 < w) (eGt : Gt = ga - gs * t) (eLt : Lt = la + ls * t) :
    -deriv (fun t ↦ (-w) * (ga - gs * t - (ga - gs * t) ^ 3 / (la + ls * t) ^ 2) / 8) t = (-w) * ((1 - 3 * (Gt / Lt) ^ 2) * gs + 2 * (Gt / Lt) ^ 3 * (-ls)) / 8 := by
  subst eLt eGt
  have hder : HasDerivAt (fun t ↦ (-w) * (ga - gs * t - (ga - gs * t) ^ 3 / (la + ls * t) ^ 2) / 8) _ t :=
    (((((hasDerivAt_id' _).const_mul gs).const_sub ga).fun_sub (((((hasDerivAt_id' _).const_mul gs).const_sub ga).fun_pow 3).fun_div ((((hasDerivAt_id' _).const_mul ls).const_add la).fun_pow 2) (by positivity))).const_mul (-w)).div_const 8
  rw [hder.deriv]
  field_simp
  ring

/-- The temperature derivative of the reciprocal optical permittivity minus the reciprocal static permittivity is a static term minus an optical term. Each term is the slope of that permittivity divided by its square. -/
theorem deriv_inverse_optical_sub_inverse_static_permittivity (t ea eb ca cb : ℝ) (ht : 0 < t) (hea : 0 < ea) (heb : 0 < eb) (hca : 0 < ca)
    (hcb : 0 < cb) :
    deriv (fun t ↦ 1 / (ea + ca * t) - 1 / (eb + cb * t)) t = cb / (eb + cb * t) ^ 2 - ca / (ea + ca * t) ^ 2 := by
  have hder : HasDerivAt (fun t ↦ 1 / (ea + ca * t) - 1 / (eb + cb * t)) _ t :=
    ((hasDerivAt_const _ 1).fun_div (((hasDerivAt_id' _).const_mul ca).const_add ea) (by positivity)).fun_sub ((hasDerivAt_const _ 1).fun_div (((hasDerivAt_id' _).const_mul cb).const_add eb) (by positivity))
  rw [hder.deriv]
  ring

end MarcusActivationEntropyWithUnequalCurvatures
